import Mathlib

/-!
# Knudsen diffusion coefficient and side-wall loss of O atoms in a cylindrical hole

Oxygen atoms move down a cylindrical hole of diameter ds and depth hs in steady free-molecular flow. The gas is Maxwellian with mean speed vs. An atom striking the wall is lost with a small, constant probability gs; otherwise it is re-emitted by the cosine law.

The following are taken as given. A flight between wall collisions has mean-square axial step 2·ds²/3 and mean duration ds/vs, and successive steps are independent. The axial current obeys Fick's law with the diffusion coefficient D of an infinitely long, loss-free tube, so the hole's conductance is (π·ds²/4)·D/hs. The flux onto the wall is the local number density times vs/4, so the side wall, of area π·ds·hs, has the loss rate π·ds·hs·gs·vs/4 per unit density.

The theorems are algebraic simplifications of these expressions, for positive ds, hs, vs and gs.
-/

open Real

namespace KnudsenDiffusionCoefficientAndSideWall

/-- The mean-square axial step 2·ds²/3 divided by twice the mean flight time ds/vs equals vs·ds/3, Knudsen's diffusion coefficient. -/
theorem knudsen_coefficient_from_step_and_flight_time (ds vs : ℝ) (hds : 0 < ds) (hvs : 0 < vs) :
    2 * ds ^ 2 / 3 / (2 * ds / vs) = vs * ds / 3 := by
  field_simp

/-- The side wall's loss rate per unit density, divided by the hole's conductance with D = vs·ds/3, equals 3·gs·hs²/ds². This ratio depends only on the loss probability gs and the aspect ratio hs/ds. -/
theorem side_wall_loss_over_conductance (ds hs vs gs : ℝ) (hds : 0 < ds) (hhs : 0 < hs) (hvs : 0 < vs) (hgs : 0 < gs) :
    π * ds * hs * gs * vs / 4 / (π * ds ^ 2 / 4 * (vs * ds / 3) / hs) = 3 * gs * hs ^ 2 / ds ^ 2 := by
  field_simp

end KnudsenDiffusionCoefficientAndSideWall
